import Mathlib

/-!
# Image position, dispersion and crosstalk of an arrayed-waveguide grating

An arrayed-waveguide grating images a Gaussian mode field exp(−x²/ws²) through two identical paraxial slabs (length rr) and a waveguide array (pitch dd) onto uncoupled output guides with the same mode (pitch Ds). An image displacement δ multiplies the collected power by exp(−δ²/ws²).

x is the lateral output position, y that position measured from a guide's centre, mm the diffraction order, a the distance between neighbouring orders, bs the slab propagation constant, and ph the phase step between array guides. dl is their length step in the image position, but the image displacement's magnitude in overlap exponents. n0 and s0 are the array-guide and slab effective indices at vacuum wavelength l0, n1 and s1 their wavelength derivatives. cc is the speed of light, f the frequency, Ss the constant image displacement per unit frequency, fs = Ds/Ss the channel spacing, and e1 the detuning toward a neighbouring channel.
-/

open Real

namespace ImagePositionDispersionAndCrosstalkOf

/-- With the illuminated radius W = 2·rr/(bs·ws) and the total phase step θ = ph − bs·dd·x/rr, the quantity W²(θ − 2π·mm)²/(4·dd²) equals (x − ξ)²/ws². This is the negated exponent of a Gaussian with the input field radius ws, centred at ξ = rr(ph − 2π·mm)/(bs·dd). -/
theorem diffraction_order_exponent_has_input_radius (x ws rr mm dd bs ph : ℝ) (hws : 0 < ws) (hrr : 0 < rr) (hmm : 0 < mm) (hdd : 0 < dd)
    (hbs : 0 < bs) (hph : 0 < ph) :
    (2 * rr / (bs * ws)) ^ 2 * (ph - bs * dd * x / rr - 2 * π * mm) ^ 2 / (4 * dd ^ 2) = (x - rr * (ph - 2 * π * mm) / (bs * dd)) ^ 2 / ws ^ 2 := by
  field_simp
  ring

/-- With the phase step ph = 2π·n0·dl/l0, where dl is the array's length step, and the propagation constant bs = 2π·s0/l0, the image position rr(ph − 2π·mm)/(bs·dd) equals rr(n0·dl − mm·l0)/(s0·dd). -/
theorem image_position_in_terms_of_wavelength (dl rr n0 s0 l0 mm dd : ℝ) (hdl : 0 < dl) (hrr : 0 < rr) (hn0 : 0 < n0) (hs0 : 0 < s0)
    (hl0 : 0 < l0) (hmm : 0 < mm) (hdd : 0 < dd) :
    rr * (2 * π * n0 * dl / l0 - 2 * π * mm) / (2 * π * s0 / l0 * dd) = rr * (n0 * dl - mm * l0) / (s0 * dd) := by
  field_simp

/-- For indices linear in wavelength and the length step ΔL = mm·l0/n0, the derivative of the image position with respect to frequency at ν₀ = cc/l0 is rr·n_g·ΔL/(s0·dd·ν₀). It contains the group index n_g = n0 − n1·l0 of the array guides and is independent of the slab's index derivative s1. -/
theorem spatial_dispersion_at_centre_frequency (rr n0 n1 s0 s1 l0 cc mm dd : ℝ) (hrr : 0 < rr) (hn0 : 0 < n0) (hn1 : 0 < n1)
    (hs0 : 0 < s0) (hs1 : 0 < s1) (hl0 : 0 < l0) (hcc : 0 < cc) (hmm : 0 < mm) (hdd : 0 < dd)
    (hne : (s0 + s1 * (cc / (cc / l0) - l0)) * dd ≠ 0) :
    deriv (fun f ↦ rr * ((n0 + n1 * (cc / f - l0)) * mm * l0 / n0 - mm * cc / f) / ((s0 + s1 * (cc / f - l0)) * dd)) (cc / l0) = rr * (n0 - n1 * l0) * (mm * l0 / n0) / (s0 * dd * cc / l0) := by
  have hder : HasDerivAt (fun f ↦ rr * ((n0 + n1 * (cc / f - l0)) * mm * l0 / n0 - mm * cc / f) / ((s0 + s1 * (cc / f - l0)) * dd)) _ (cc / l0) :=
    ((((((((((hasDerivAt_const _ cc).fun_div (hasDerivAt_id' _) (by positivity)).sub_const l0).const_mul n1).const_add n0).mul_const mm).mul_const l0).div_const n0).fun_sub ((hasDerivAt_const _ (mm * cc)).fun_div (hasDerivAt_id' _) (by positivity))).const_mul rr).fun_div ((((((hasDerivAt_const _ cc).fun_div (hasDerivAt_id' _) (by positivity)).sub_const l0).const_mul s1).const_add s0).mul_const dd) (by positivity)
  rw [hder.deriv]
  field_simp
  ring

/-- The sum y² + (y − dl)², which appears in the exponent of the overlap between a guide's mode and an image displaced by dl, equals 2(y − dl/2)² plus the term dl²/2, which is independent of y. -/
theorem overlap_exponent_complete_square (y dl : ℝ) (hdl : 0 < dl) :
    y ^ 2 + (y - dl) ^ 2 = 2 * (y - dl / 2) ^ 2 + dl ^ 2 / 2 := by
  ring

/-- For the chosen image at distance dl from a guide and the neighbouring order at distance a − dl, the squared distances in their overlap exponents differ by a(a − 2·dl). -/
theorem neighbouring_order_squared_distance_difference (a dl : ℝ) (ha : 0 < a) (hdl : 0 < dl) :
    (a - dl) ^ 2 - dl ^ 2 = a * (a - 2 * dl) := by
  ring

/-- For an image lying Ss·e1 from its own guide and Ds − Ss·e1 from the neighbour, the negated exponent of the crosstalk (the neighbour's power divided by the own guide's power) equals (Ds²/ws²)(1 − 2·e1/(Ds/Ss)), which is linear in the detuning e1. -/
theorem crosstalk_exponent_linear_in_detuning (ws Ds Ss e1 : ℝ) (hws : 0 < ws) (hDs : 0 < Ds) (hSs : 0 < Ss) (he1 : 0 < e1) :
    ((Ds - Ss * e1) ^ 2 - (Ss * e1) ^ 2) / ws ^ 2 = Ds ^ 2 / ws ^ 2 * (1 - 2 * e1 / (Ds / Ss)) := by
  field_simp
  ring

/-- With the 3 dB passband width B = 2√(ln 2)·ws·fs/Ds, the quantity 4·ln 2·(fs/B)² equals Ds²/ws², the negated exponent of the adjacent-channel crosstalk at zero detuning. -/
theorem crosstalk_exponent_in_terms_of_passband_width (ws Ds fs : ℝ) (hws : 0 < ws) (hDs : 0 < Ds) (hfs : 0 < fs)
    (hne : 2 * √(log 2) * ws * fs / Ds ≠ 0) :
    4 * log 2 * (fs / (2 * √(log 2) * ws * fs / Ds)) ^ 2 = Ds ^ 2 / ws ^ 2 := by
  field_simp
  rw [Real.sq_sqrt (by positivity)]
  ring

end ImagePositionDispersionAndCrosstalkOf
